import Mathlib

/-!
# Voltage division in a GaN-on-silicon switch with a floating substrate

A lateral GaN switch lies on an insulating buffer over a floating, conducting silicon substrate. Dielectrics are linear; the substrate couples only to the source (capacitance Cs) and the drain (Cd). The source is at potential 0, the drain at Va. The substrate has net charge Qs and potential uq. The source path through the buffer carries the voltage uq, the drain path Va − uq, and Gauss's law gives Qs = Cs·uq − Cd·(Va − uq). Each path withstands the voltage Vw. For an uncharged substrate, kk is the substrate potential divided by Va, q the charge on each path, and En the energy of switch plus supply. Cser is the series capacitance of Cs and Cd; C0 is the direct drain–source capacitance, holding charge q0. The buffer passes no current, except where source and drain paths have constant conductances Gs and Gd.
-/

open Real

namespace VoltageDivisionInAGanOn

/-- When the substrate sits at the fraction kk = Cd/(Cs + Cd) of the drain voltage, the source path and the drain path hold equal charges. -/
theorem capacitive_division_gives_equal_path_charges (Cs Cd Va kk : ℝ) (hCs : 0 < Cs) (hCd : 0 < Cd) (hVa : 0 < Va)
    (ekk : kk = Cd / (Cs + Cd)) :
    Cs * kk * Va = Cd * (Va - kk * Va) := by
  subst ekk
  field_simp
  ring

/-- The energy stored in the three capacitances, minus the work Va·(q + q0) done by the supply, equals (q − Cser·Va)²/(2·Cser) + (q0 − C0·Va)²/(2·C0) plus the charge-independent term −(Cser + C0)·Va²/2. -/
theorem energy_as_completed_squares (Cs Cd C0 Va q q0 Cser En : ℝ) (hCs : 0 < Cs) (hCd : 0 < Cd) (hC0 : 0 < C0)
    (hVa : 0 < Va) (hq : 0 < q) (hq0 : 0 < q0) (eCser : Cser = 1 / (1 / Cs + 1 / Cd))
    (eEn : En = q ^ 2 / (2 * Cs) + q ^ 2 / (2 * Cd) + q0 ^ 2 / (2 * C0) - Va * (q + q0)) :
    En = (q - Cser * Va) ^ 2 / (2 * Cser) + (q0 - C0 * Va) ^ 2 / (2 * C0) - (Cser + C0) * Va ^ 2 / 2 := by
  subst eEn eCser
  field_simp
  ring

/-- The substrate potential uq = (Cd·Va + Qs)/(Cs + Cd) satisfies the charge relation Cs·uq − Cd·(Va − uq) = Qs. -/
theorem charged_substrate_potential_satisfies_gauss_relation (Cs Cd Va Qs uq : ℝ) (hCs : 0 < Cs) (hCd : 0 < Cd) (hVa : 0 < Va)
    (euq : uq = (Cd * Va + Qs) / (Cs + Cd)) :
    Cs * uq - Cd * (Va - uq) = Qs := by
  subst euq
  field_simp
  ring

/-- With charge Qs on the substrate, the drain voltage ((Cs + Cd)·Vw − Qs)/Cd puts exactly the rated voltage Vw across the source path. -/
theorem drain_voltage_at_which_source_path_reaches_rating (Cs Cd Vw Qs : ℝ) (hCs : 0 < Cs) (hCd : 0 < Cd) (hVw : 0 < Vw) :
    (Cd * (((Cs + Cd) * Vw - Qs) / Cd) + Qs) / (Cs + Cd) = Vw := by
  field_simp
  ring

/-- With charge Qs on the substrate, the drain voltage ((Cs + Cd)·Vw + Qs)/Cs puts exactly the rated voltage Vw across the drain path. -/
theorem drain_voltage_at_which_drain_path_reaches_rating (Cs Cd Vw Qs : ℝ) (hCs : 0 < Cs) (hCd : 0 < Cd) (hVw : 0 < Vw) :
    ((Cs + Cd) * Vw + Qs) / Cs - (Cd * (((Cs + Cd) * Vw + Qs) / Cs) + Qs) / (Cs + Cd) = Vw := by
  field_simp
  ring

/-- For the substrate charge (Cs − Cd)·Vw, the drain voltage at which the source path reaches its rating equals 2·Vw. -/
theorem compensating_charge_makes_source_path_limit_twice_rating (Cs Cd Vw : ℝ) (hCs : 0 < Cs) (hCd : 0 < Cd) (hVw : 0 < Vw) :
    ((Cs + Cd) * Vw - (Cs - Cd) * Vw) / Cd = 2 * Vw := by
  field_simp
  ring

/-- For the same substrate charge (Cs − Cd)·Vw, the drain voltage at which the drain path reaches its rating also equals 2·Vw. -/
theorem compensating_charge_makes_drain_path_limit_twice_rating (Cs Cd Vw : ℝ) (hCs : 0 < Cs) (hCd : 0 < Cd) (hVw : 0 < Vw) :
    ((Cs + Cd) * Vw + (Cs - Cd) * Vw) / Cs = 2 * Vw := by
  field_simp
  ring

/-- For leaking paths, the expression g + (kk − g)·exp(−t/τ) for the ratio of substrate potential to drain voltage after a voltage step, with g = Gd/(Gs + Gd) and τ = (Cs + Cd)/(Gs + Gd), takes the capacitive value kk = Cd/(Cs + Cd) at t = 0. -/
theorem leakage_relaxation_starts_at_capacitive_division (Cs Cd Gs Gd kk : ℝ) (hCs : 0 < Cs) (hCd : 0 < Cd) (hGs : 0 < Gs) (hGd : 0 < Gd)
    (ekk : kk = Cd / (Cs + Cd)) :
    Gd / (Gs + Gd) + (Cd / (Cs + Cd) - Gd / (Gs + Gd)) * exp ((-0) * (Gs + Gd) / (Cs + Cd)) = kk := by
  subst ekk
  norm_num

end VoltageDivisionInAGanOn
